import Mathlib

/-!
# Cure shrinkage of an adhesive film between rigid wafers

An adhesive film between rigid, flat wafers is stress-free at gelation, then shrinks at constant temperature. It is linearly elastic and cannot strain laterally.

In a spring model, a cube of edge d, the gap at gelation, has springs of stiffness k/4 on its 12 edges and k/2 on its 12 face diagonals. exx, eyy and ezz are the elastic normal strains along the edges, and Un is the cube's spring energy without shear.

For a general isotropic film, Ey is Young's modulus, nu Poisson's ratio and s the small fractional free volume shrinkage. The actual strains since gelation are z through the thickness and x along one lateral direction; adding s/3 to an actual normal strain gives the elastic one. zfree is the value of z when the gap closes freely. The differentiated functions are elastic energies per volume, whose derivatives with respect to z or x are normal stresses.
-/

open Real

namespace CureShrinkageOfAnAdhesiveFilm

/-- Without shear, the energies of the edge and face-diagonal springs add up to k d²/2 times the sum of the squared normal strains and the squares of their pairwise sums. -/
theorem spring_cube_energy_without_shear (k d exx eyy ezz Un : ℝ) (hk : 0 < k) (hd : 0 < d)
    (eUn : Un = 4 * (k / 4) / 2 * d ^ 2 * (exx ^ 2 + eyy ^ 2 + ezz ^ 2) + 2 * (k / 2) / 2 * (d ^ 2 / 2) * ((exx + eyy + 2 * 0) ^ 2 + (exx + eyy - 2 * 0) ^ 2 + ((eyy + ezz + 2 * 0) ^ 2 + (eyy + ezz - 2 * 0) ^ 2) + ((ezz + exx + 2 * 0) ^ 2 + (ezz + exx - 2 * 0) ^ 2))) :
    Un = k * d ^ 2 / 2 * (exx ^ 2 + eyy ^ 2 + ezz ^ 2 + (exx + eyy) ^ 2 + (eyy + ezz) ^ 2 + (ezz + exx) ^ 2) := by
  subst eUn
  ring

/-- In the laterally clamped film, the stress through the thickness vanishes when the actual thickness strain is −s(1 + nu)/(3(1 − nu)). -/
theorem thickness_stress_zero_at_free_closure_strain (s Ey nu zfree : ℝ) (hs : 0 < s) (hEy : 0 < Ey) (hnu : 0 < nu) (hne : 3 * (1 - nu) ≠ 0)
    (hne1 : (1 + nu) * (1 - 2 * nu) ≠ 0) (ezfree : zfree = (-s) * (1 + nu) / (3 * (1 - nu))) :
    deriv (fun z ↦ Ey * nu / ((1 + nu) * (1 - 2 * nu)) / 2 * (0 + 0 + z + s) ^ 2 + Ey / (2 * (1 + nu)) * ((0 + s / 3) ^ 2 + (0 + s / 3) ^ 2 + (z + s / 3) ^ 2)) zfree = 0 := by
  subst ezfree
  have hder : HasDerivAt (fun z ↦ Ey * nu / ((1 + nu) * (1 - 2 * nu)) / 2 * (0 + 0 + z + s) ^ 2 + Ey / (2 * (1 + nu)) * ((0 + s / 3) ^ 2 + (0 + s / 3) ^ 2 + (z + s / 3) ^ 2)) _ ((-s) * (1 + nu) / (3 * (1 - nu))) :=
    (((((hasDerivAt_id' _).const_add (0 + 0)).add_const s).fun_pow 2).const_mul (Ey * nu / ((1 + nu) * (1 - 2 * nu)) / 2)).fun_add (((((hasDerivAt_id' _).add_const (s / 3)).fun_pow 2).const_add ((0 + s / 3) ^ 2 + (0 + s / 3) ^ 2)).const_mul (Ey / (2 * (1 + nu))))
  rw [hder.deriv]
  grind

/-- When the gap is held at its gelation value, the stress through the thickness is Ey s/(3(1 − 2 nu)). -/
theorem thickness_stress_at_fixed_gap (s Ey nu : ℝ) (hs : 0 < s) (hEy : 0 < Ey) (hnu : 0 < nu)
    (hne : (1 + nu) * (1 - 2 * nu) ≠ 0) (hne1 : 3 * (1 - 2 * nu) ≠ 0) :
    deriv (fun z ↦ Ey * nu / ((1 + nu) * (1 - 2 * nu)) / 2 * (0 + 0 + z + s) ^ 2 + Ey / (2 * (1 + nu)) * ((0 + s / 3) ^ 2 + (0 + s / 3) ^ 2 + (z + s / 3) ^ 2)) 0 = Ey * s / (3 * (1 - 2 * nu)) := by
  have hder : HasDerivAt (fun z ↦ Ey * nu / ((1 + nu) * (1 - 2 * nu)) / 2 * (0 + 0 + z + s) ^ 2 + Ey / (2 * (1 + nu)) * ((0 + s / 3) ^ 2 + (0 + s / 3) ^ 2 + (z + s / 3) ^ 2)) _ 0 :=
    (((((hasDerivAt_id' _).const_add (0 + 0)).add_const s).fun_pow 2).const_mul (Ey * nu / ((1 + nu) * (1 - 2 * nu)) / 2)).fun_add (((((hasDerivAt_id' _).add_const (s / 3)).fun_pow 2).const_add ((0 + s / 3) ^ 2 + (0 + s / 3) ^ 2)).const_mul (Ey / (2 * (1 + nu))))
  rw [hder.deriv]
  grind

/-- When the gap is held at its gelation value, the lateral stress is Ey s/(3(1 − 2 nu)). -/
theorem lateral_stress_at_fixed_gap (s Ey nu : ℝ) (hs : 0 < s) (hEy : 0 < Ey) (hnu : 0 < nu)
    (hne : (1 + nu) * (1 - 2 * nu) ≠ 0) (hne1 : 3 * (1 - 2 * nu) ≠ 0) :
    deriv (fun x ↦ Ey * nu / ((1 + nu) * (1 - 2 * nu)) / 2 * (x + 0 + 0 + s) ^ 2 + Ey / (2 * (1 + nu)) * ((x + s / 3) ^ 2 + (0 + s / 3) ^ 2 + (0 + s / 3) ^ 2)) 0 = Ey * s / (3 * (1 - 2 * nu)) := by
  have hder : HasDerivAt (fun x ↦ Ey * nu / ((1 + nu) * (1 - 2 * nu)) / 2 * (x + 0 + 0 + s) ^ 2 + Ey / (2 * (1 + nu)) * ((x + s / 3) ^ 2 + (0 + s / 3) ^ 2 + (0 + s / 3) ^ 2)) _ 0 :=
    ((((((hasDerivAt_id' _).add_const 0).add_const 0).add_const s).fun_pow 2).const_mul (Ey * nu / ((1 + nu) * (1 - 2 * nu)) / 2)).fun_add ((((((hasDerivAt_id' _).add_const (s / 3)).fun_pow 2).add_const ((0 + s / 3) ^ 2)).add_const ((0 + s / 3) ^ 2)).const_mul (Ey / (2 * (1 + nu))))
  rw [hder.deriv]
  grind

end CureShrinkageOfAnAdhesiveFilm
